import Mathlib

/-!
# First-order errors of apparent chlorine and hydrogen coverages in silicon growth

Silicon grows from SiHCl₃ in HCl and H₂ on a surface with randomly mixed adsorbed H and Cl. SiHCl₃ adsorbs irreversibly on pairs of free sites. qC and qH are the fractions of sites covered by chlorine and hydrogen during growth. e1 is the rate at which SiHCl₃ supplies chlorine atoms, divided by the adsorption rate of HCl; d1 is the growth rate divided by the adsorption rate of H₂. The factor z multiplies both ratios while qC and qH are held fixed; z = 0 is adsorption equilibrium.

Apparent coverages are those inferred from the reaction orders of HCl and H₂ as if both gases were in equilibrium with the surface. They are qC/(1 + z·e1) for chlorine and qC/(1 + z·e1) − (qC − qH)/(1 − z·d1) for hydrogen.
-/

open Real

namespace FirstOrderErrorsOfApparentChlorine

/-- The derivative of the apparent chlorine coverage with respect to z, taken at z = 0, is −e1·qC. -/
theorem deriv_apparent_chlorine_coverage_at_equilibrium (e1 qC : ℝ) (he1 : 0 < e1) (hqC : 0 < qC) (hne : 1 + 0 * e1 ≠ 0) :
    deriv (fun z ↦ qC / (1 + z * e1)) 0 = (-e1) * qC := by
  have hder : HasDerivAt (fun z ↦ qC / (1 + z * e1)) _ 0 :=
    (hasDerivAt_const _ qC).fun_div (((hasDerivAt_id' _).mul_const e1).const_add 1) (by positivity)
  rw [hder.deriv]
  ring

/-- The derivative of the apparent hydrogen coverage with respect to z, taken at z = 0, is −e1·qC − d1·(qC − qH). -/
theorem deriv_apparent_hydrogen_coverage_at_equilibrium (e1 d1 qC qH : ℝ) (he1 : 0 < e1) (hd1 : 0 < d1) (hqC : 0 < qC) (hqH : 0 < qH)
    (hne : 1 + 0 * e1 ≠ 0) (hne1 : 1 - 0 * d1 ≠ 0) :
    deriv (fun z ↦ qC / (1 + z * e1) - (qC - qH) / (1 - z * d1)) 0 = (-e1) * qC - d1 * (qC - qH) := by
  have hder : HasDerivAt (fun z ↦ qC / (1 + z * e1) - (qC - qH) / (1 - z * d1)) _ 0 :=
    ((hasDerivAt_const _ qC).fun_div (((hasDerivAt_id' _).mul_const e1).const_add 1) (by positivity)).fun_sub ((hasDerivAt_const _ (qC - qH)).fun_div (((hasDerivAt_id' _).mul_const d1).const_sub 1) (by positivity))
  rw [hder.deriv]
  ring

end FirstOrderErrorsOfApparentChlorine
